import Mathlib

/-!
# Catenoid between two coaxial rings: ring distance and neck radius

A thin, weightless liquid film with uniform surface tension and equal gas pressure on both sides spans two coaxial rings of radius R, placed at z = −h/2 and z = +h/2. Its shape is taken to be a catenoid with distance r = a cosh(z/a) from the axis, where a is the neck radius and h is the distance between the rings.

The variable u is h/(2a), the ring distance divided by twice the neck radius. Because the film meets the rings, R = a cosh u. Hence the expression 2 * u / cosh u is the ratio h/R, and 1 / cosh u is the ratio a/R.
-/

open Real

namespace CatenoidBetweenTwoCoaxialRingsRing

/-- For u > 0, the derivative of h/R = 2u/cosh u with respect to u is 2(1 − u tanh u)/cosh u. -/
theorem deriv_ring_distance_over_ring_radius (u : ℝ) (hu : 0 < u) :
    deriv (fun u ↦ 2 * u / cosh u) u = 2 * (1 - u * tanh u) / cosh u := by
  have hder : HasDerivAt (fun u ↦ 2 * u / cosh u) _ u :=
    ((hasDerivAt_id' _).const_mul 2).fun_div (hasDerivAt_id' _).cosh (by positivity)
  rw [hder.deriv]
  rw [Real.tanh_eq_sinh_div_cosh]
  field_simp

/-- At fixed ring radius R, the derivative of ln a with respect to ln h, formed from the derivatives of a/R and h/R with respect to u, is −u tanh u/(1 − u tanh u). Here u > 0, and both 1 − u tanh u and the derivative of h/R with respect to u are nonzero. -/
theorem log_neck_radius_deriv_wrt_log_ring_distance (u : ℝ) (hu : 0 < u) (hne : deriv (fun u ↦ 2 * u / cosh u) u ≠ 0)
    (hne1 : 1 - u * tanh u ≠ 0) :
    2 * u / cosh u * deriv (fun u ↦ 1 / cosh u) u * cosh u / deriv (fun u ↦ 2 * u / cosh u) u = (-u) * tanh u / (1 - u * tanh u) := by
  have hder1 : HasDerivAt (fun u ↦ 1 / cosh u) _ u :=
    (hasDerivAt_const _ 1).fun_div (hasDerivAt_id' _).cosh (by positivity)
  have hder2 : HasDerivAt (fun u ↦ 2 * u / cosh u) _ u :=
    ((hasDerivAt_id' _).const_mul 2).fun_div (hasDerivAt_id' _).cosh (by positivity)
  rw [hder1.deriv, hder2.deriv]
  simp only [Real.sinh_eq, Real.cosh_eq, Real.tanh_eq_sinh_div_cosh]
  field_simp
  ring

end CatenoidBetweenTwoCoaxialRingsRing
